import Mathlib

/-!
# First crystal in a growing amorphous film: survival probability and nucleation rate

A flat amorphous film grows from zero thickness at constant speed vx. In a patch of area Ax, crystal nuclei form independently at a constant rate Jx per unit volume and unit time, and there is no other source of crystals. After deposition time tx, the patch has volume Ax·vx·tx, and the probability that it contains no nucleus is exp(−Jx·Ax·vx·tx²/2).

The median onset thickness, hx, is the film thickness at which this probability equals 1/2. A known median gives the nucleation rate as 2·vx·ln 2/(Ax·hx²). The theorems take these two expressions as given and compute derivatives, the first with respect to tx and the second with respect to hx. All quantities are positive, and log is the natural logarithm.
-/

open Real

namespace FirstCrystalInAGrowingAmorphous

/-- The probability of no nucleus, P = exp(−Jx·Ax·vx·tx²/2), satisfies dP/dtx = −Jx·Ax·vx·tx·P. -/
theorem survival_probability_satisfies_rate_equation (Jx Ax vx tx : ℝ) (hJx : 0 < Jx) (hAx : 0 < Ax) (hvx : 0 < vx) (htx : 0 < tx) :
    deriv (fun tx ↦ exp ((-Jx) * Ax * vx * tx ^ 2 / 2)) tx = (-Jx) * Ax * vx * tx * exp ((-Jx) * Ax * vx * tx ^ 2 / 2) := by
  have hder : HasDerivAt (fun tx ↦ exp ((-Jx) * Ax * vx * tx ^ 2 / 2)) _ tx :=
    ((((hasDerivAt_id' _).fun_pow 2).const_mul ((-Jx) * Ax * vx)).div_const 2).exp
  rw [hder.deriv]
  ring

/-- At fixed growth speed and area, the nucleation rate J = 2·vx·ln 2/(Ax·hx²) inferred from the median onset thickness hx satisfies hx·d(ln J)/dhx = −2. -/
theorem inferred_rate_log_slope_in_median_eq_neg_two (Ax vx hx : ℝ) (hAx : 0 < Ax) (hvx : 0 < vx) (hhx : 0 < hx) :
    hx * deriv (fun hx ↦ log (2 * vx * log 2 / (Ax * hx ^ 2))) hx = -2 := by
  have hder : HasDerivAt (fun hx ↦ log (2 * vx * log 2 / (Ax * hx ^ 2))) _ hx :=
    ((hasDerivAt_const _ (2 * vx * log 2)).fun_div (((hasDerivAt_id' _).fun_pow 2).const_mul Ax) (by positivity)).log (by positivity)
  rw [hder.deriv]
  field_simp
  ring

end FirstCrystalInAGrowingAmorphous
